import Mathlib

/-!
# Gradient coefficient and local-field factor of a Yukawa exchange kernel in the electron gas

Consider the spin-unpolarised electron gas at zero temperature, in Hartree atomic units, with Fermi wave number k. A density wave has wave number q = 2kx, so x is the reduced wave number. The static exchange kernel f(q) defines the local-field factor G = −q²f/(4π).

The gradient coefficient m (usually μ) is defined by the energy density eₓ(1 + m s²), with eₓ the local exchange energy density, s = |∇n|/(2kn) and n the density. It gives f(q) = −π/k² − 9πm q²/(8k⁴) + …. The known q² coefficient of the gas, −5π/(36k⁴), is a premise.

The model adds to local exchange a nonlocal term with an assumed Yukawa kernel of range w, whose Fourier transform is K₀/(1 + q²w²). Then f(q) = −π/k² + K₀[1/(1 + q²w²) − 1], and matching the q² term fixes K₀ = 9πm/(8k⁴w²).
-/

open Real

namespace GradientCoefficientAndLocalFieldFactor

/-- With the gradient coefficient m = 10/81, the q² coefficient −9πm/(8k⁴) of the exchange kernel equals the known value −5π/(36k⁴). -/
theorem gradient_coefficient_ten_over_81_matches_known_q_squared_term (k : ℝ) (hk : 0 < k) :
    (-9) * π * (10 / 81) / (8 * k ^ 4) = (-5) * π / (36 * k ^ 4) := by
  ring

/-- For positive x, k, m and w, the local-field factor −q²f(q)/(4π) of the Yukawa model at q = 2kx equals x²(1 + h), where h = 9m x²/(2(1 + b x²)) and b = (2kw)². -/
theorem local_field_factor_of_yukawa_exchange_kernel (x k m w : ℝ) (hx : 0 < x) (hk : 0 < k) (hm : 0 < m) (hw : 0 < w) :
    (-(2 * k * x) ^ 2) / (4 * π) * ((-π) / k ^ 2 + 9 * π * m / (8 * k ^ 4 * w ^ 2) * (1 / (1 + (2 * k * x * w) ^ 2) - 1)) = x ^ 2 * (1 + 9 * m * x ^ 2 / (2 * (1 + (2 * k * w) ^ 2 * x ^ 2))) := by
  field_simp
  ring

end GradientCoefficientAndLocalFieldFactor
